import Mathlib

/-!
# Adsorption isotherms for spread binding energies and for mean-field repulsion

A gas at pressure p and temperature T is in equilibrium with surface sites that each hold at most one molecule. The coverage th is the occupied fraction of sites. Two models are compared.

Fixed spread: binding energies are uniform over a width f·k_B·T, without interaction. sig is a site's binding energy minus the mean, divided by k_B·T. x is the statistical weight of an occupied site of mean binding energy, relative to an empty one. At half coverage, dth/d ln p = tanh(f/4)/f.

Mean-field repulsion: n molecules occupy Ns identical sites, and every pair costs the energy w/Ns. Here f = w/(k_B·T), and for large Ns the isotherm is ln(K·p) = ln(th/(1 − th)) + f·th, with K constant at fixed T.

For comparison at equal f, z = f/4.
-/

open Real

namespace AdsorptionIsothermsForSpreadBindingEnergies

/-- The derivative of ln(1 + x·e^sig) with respect to sig is x·e^sig/(1 + x·e^sig), the probability that a site with binding-energy offset sig is occupied. -/
theorem deriv_log_site_weight_eq_occupation (x sig : ℝ) (hx : 0 < x) :
    deriv (fun sig ↦ log (1 + x * exp sig)) sig = x * exp sig / (1 + x * exp sig) := by
  have hder : HasDerivAt (fun sig ↦ log (1 + x * exp sig)) _ sig :=
    (((hasDerivAt_id' _).exp.const_mul x).const_add 1).log (by positivity)
  rw [hder.deriv]
  ring

/-- When one molecule is added to n adsorbed molecules, the total pair repulsion energy rises by w·n/Ns. -/
theorem repulsion_energy_of_added_molecule (w Ns n : ℝ) (hw : 0 < w) (hNs : 0 < Ns) :
    w / Ns * ((n + 1) * n / 2 - n * (n - 1) / 2) = w * n / Ns := by
  ring

/-- For the mean-field repulsion model, the reciprocal of the derivative of ln(th/(1 − th)) + f·th with respect to th, taken at th = 1/2, is 1/(f + 4). This is the isotherm slope dth/d ln p at half coverage, where p is the gas pressure. -/
theorem mean_field_isotherm_slope_at_half_coverage (f : ℝ) (hf : 0 < f) (hne : deriv (fun th ↦ log (th / (1 - th)) + f * th) (1 / 2) ≠ 0) :
    1 / deriv (fun th ↦ log (th / (1 - th)) + f * th) (1 / 2) = 1 / (f + 4) := by
  have hder : HasDerivAt (fun th ↦ log (th / (1 - th)) + f * th) _ (1 / 2) :=
    (((hasDerivAt_id' _).fun_div ((hasDerivAt_id' _).const_sub 1) (by positivity)).log (by positivity)).fun_add ((hasDerivAt_id' _).const_mul f)
  rw [hder.deriv]
  ring

/-- The expression (1 + z)(e^(2z) − 1) − z(e^(2z) + 1), whose sign tells which model has the larger half-coverage slope at equal f, equals e^(2z) − 1 − 2z. -/
theorem slope_comparison_expression_simplified (z : ℝ) (hz : 0 < z) :
    (1 + z) * (exp (2 * z) - 1) - z * (exp (2 * z) + 1) = exp (2 * z) - 1 - 2 * z := by
  ring

end AdsorptionIsothermsForSpreadBindingEnergies
